import Mathlib

/-!
# Spin-vibronic coupling of a singlet to a triplet through an intermediate triplet

A singlet S₁ has zero spin-orbit element with the triplet T₁ and a constant element V with a triplet T₂, lying D = E(T₂) − E(T₁) > 0 higher. One harmonic mode, identical in all three states, has quantum w = ħω and dimensionless coordinate q. It couples the triplets by L·q. D is not an integer multiple of w.

At fixed q the lower adiabatic triplet is cos θ·T₁ − sin θ·T₂, with θ = arctan(2Lq/D)/2, so its spin-orbit element with S₁ is −V sin θ.

To first order in V and L, the coupling between singlet vibrational level v and triplet level v′ = v + s (s = ±1), in units of V⟨v′|q|v⟩, is −L/(D − s·w) in the diabatic basis. In the adiabatic basis it has a Herzberg–Teller part −L/D and a non-adiabatic part, s·w/(D − s·w) times the Herzberg–Teller part.
-/

open Real

namespace SpinVibronicCouplingOfASinglet

/-- For positive q and D, the spin-orbit element between S₁ and the lower adiabatic triplet in units of V, −sin θ, has derivative −q/D with respect to the vibronic coupling constant L at L = 0. -/
theorem adiabatic_spin_orbit_element_slope_in_vibronic_coupling (q D : ℝ) (hq : 0 < q) (hD : 0 < D) :
    deriv (fun L ↦ -sin (arctan (2 * L * q / D) / 2)) 0 = (-q) / D := by
  have hder : HasDerivAt (fun L ↦ -sin (arctan (2 * L * q / D) / 2)) _ 0 :=
    (((((hasDerivAt_id' _).const_mul 2).mul_const q).div_const D).arctan.div_const 2).sin.fun_neg
  rw [hder.deriv]
  simp
  ring

/-- When the triplet gains a vibrational quantum (v′ = v + 1) and D ≠ w, the Herzberg–Teller part −L/D and the non-adiabatic part, w/(D − w) times as much, add up to the diabatic expression −L/(D − w). -/
theorem herzberg_teller_plus_nonadiabatic_eq_diabatic_quantum_gained (D L w : ℝ) (hD : 0 < D) (hL : 0 < L) (hw : 0 < w) (hne : D - w ≠ 0) :
    (-(L / D)) * (1 + w / (D - w)) = (-L) / (D - w) := by
  field_simp
  ring

/-- When a vibrational quantum is lost (v′ = v − 1), the Herzberg–Teller part −L/D and the non-adiabatic part, −w/(D + w) times as much, add up to the diabatic expression −L/(D + w). -/
theorem herzberg_teller_plus_nonadiabatic_eq_diabatic_quantum_lost (D L w : ℝ) (hD : 0 < D) (hL : 0 < L) (hw : 0 < w) :
    (-(L / D)) * (1 - w / (D + w)) = (-L) / (D + w) := by
  field_simp
  ring

end SpinVibronicCouplingOfASinglet
